import Mathlib

/-!
# Uphill adatom current from a step-edge barrier

Atoms land with uniform flux F on terraces of width w between straight steps and diffuse independently, with coefficient D. The coordinate x runs downhill from the ascending step (x=0), a perfect sink, to the descending step (x=w), whose edge barrier is described by the barrier length l. The steady adatom density obeys Dn″+F=0, n(0)=0 and n(w)=−l·n′(w), primes denoting d/dx. The theorems use the explicit profile n(x)=Fx(2·x0−x)/(2D), peaking at x0=w(w+2l)/(2(w+l)).

Currents count atoms per step length and time: Dn′ is the local uphill current, J0 its terrace average, ja the current into the ascending step, and jd the downhill current over the descending edge. An atom landing at x descends with probability px. The step height is hh, and m=hh/w is the slope's magnitude. Formulas for ja, jd, J0 and px enter as hypotheses; all parameters are positive.
-/

open Real

namespace UphillAdatomCurrentFromAStep

/-- The parabolic density profile with x0 = w(w+2l)/(2(w+l)) satisfies the condition n(w) = −l·n′(w) at the descending edge. -/
theorem density_profile_satisfies_barrier_condition (w l F D : ℝ) (hw : 0 < w) (hl : 0 < l) (hF : 0 < F) (hD : 0 < D) :
    F * w * (2 * (w * (w + 2 * l) / (2 * (w + l))) - w) / (2 * D) = (-l) * deriv (fun x ↦ F * x * (2 * (w * (w + 2 * l) / (2 * (w + l))) - x) / (2 * D)) w := by
  have hder : HasDerivAt (fun x ↦ F * x * (2 * (w * (w + 2 * l) / (2 * (w + l))) - x) / (2 * D)) _ w :=
    (((hasDerivAt_id' _).const_mul F).fun_mul ((hasDerivAt_id' _).const_sub (2 * (w * (w + 2 * l) / (2 * (w + l)))))).div_const (2 * D)
  rw [hder.deriv]
  field_simp
  ring

/-- The position x0 = w(w+2l)/(2(w+l)) of the density peak lies a distance w²/(2(w+l)) before the descending edge. -/
theorem density_peak_position_from_descending_edge (w l x0 : ℝ) (hw : 0 < w) (hl : 0 < l) (ex0 : x0 = w * (w + 2 * l) / (2 * (w + l))) :
    x0 = w - w ^ 2 / (2 * (w + l)) := by
  subst ex0
  field_simp
  ring

/-- At the descending edge the density profile takes the value n(w) = Fw²l/(2D(w+l)). -/
theorem density_at_descending_edge (w l F D : ℝ) (hw : 0 < w) (hl : 0 < l) (hF : 0 < F) (hD : 0 < D) :
    F * w * (2 * (w * (w + 2 * l) / (2 * (w + l))) - w) / (2 * D) = F * w ^ 2 * l / (2 * D * (w + l)) := by
  field_simp
  ring

/-- The uphill current D·n′(0) of the density profile at the ascending step equals ja = Fw(w+2l)/(2(w+l)). -/
theorem current_into_ascending_step (w l F D ja : ℝ) (hw : 0 < w) (hl : 0 < l) (hF : 0 < F) (hD : 0 < D)
    (eja : ja = F * w * (w + 2 * l) / (2 * (w + l))) :
    D * deriv (fun x ↦ F * x * (2 * (w * (w + 2 * l) / (2 * (w + l))) - x) / (2 * D)) 0 = ja := by
  subst eja
  have hder : HasDerivAt (fun x ↦ F * x * (2 * (w * (w + 2 * l) / (2 * (w + l))) - x) / (2 * D)) _ 0 :=
    (((hasDerivAt_id' _).const_mul F).fun_mul ((hasDerivAt_id' _).const_sub (2 * (w * (w + 2 * l) / (2 * (w + l)))))).div_const (2 * D)
  rw [hder.deriv]
  field_simp
  ring

/-- The downhill current −D·n′(w) of the density profile at the descending edge equals jd = Fw²/(2(w+l)). -/
theorem current_over_descending_edge (w l F D jd : ℝ) (hw : 0 < w) (hl : 0 < l) (hF : 0 < F) (hD : 0 < D)
    (ejd : jd = F * w ^ 2 / (2 * (w + l))) :
    (-D) * deriv (fun x ↦ F * x * (2 * (w * (w + 2 * l) / (2 * (w + l))) - x) / (2 * D)) w = jd := by
  subst ejd
  have hder : HasDerivAt (fun x ↦ F * x * (2 * (w * (w + 2 * l) / (2 * (w + l))) - x) / (2 * D)) _ w :=
    (((hasDerivAt_id' _).const_mul F).fun_mul ((hasDerivAt_id' _).const_sub (2 * (w * (w + 2 * l) / (2 * (w + l)))))).div_const (2 * D)
  rw [hder.deriv]
  field_simp
  ring

/-- The currents ja and jd add up to Fw, the number of atoms landing on the terrace per unit step length and time. -/
theorem step_currents_sum_to_deposition_rate (w l F ja jd : ℝ) (hw : 0 < w) (hl : 0 < l) (hF : 0 < F)
    (eja : ja = F * w * (w + 2 * l) / (2 * (w + l))) (ejd : jd = F * w ^ 2 / (2 * (w + l))) :
    ja + jd = F * w := by
  subst ejd eja
  field_simp
  ring

/-- The current ja into the ascending step exceeds Fw/2 by the mean uphill current J0 = Fwl/(2(w+l)). -/
theorem ascending_current_eq_half_deposition_plus_mean_current (w l F J0 ja : ℝ) (hw : 0 < w) (hl : 0 < l) (hF : 0 < F)
    (eJ0 : J0 = F * w * l / (2 * (w + l))) (eja : ja = F * w * (w + 2 * l) / (2 * (w + l))) :
    ja = F * w / 2 + J0 := by
  subst eja eJ0
  field_simp
  ring

/-- The current jd over the descending edge falls short of Fw/2 by the mean uphill current J0 = Fwl/(2(w+l)). -/
theorem descending_current_eq_half_deposition_minus_mean_current (w l F J0 jd : ℝ) (hw : 0 < w) (hl : 0 < l) (hF : 0 < F)
    (eJ0 : J0 = F * w * l / (2 * (w + l))) (ejd : jd = F * w ^ 2 / (2 * (w + l))) :
    jd = F * w / 2 - J0 := by
  subst ejd eJ0
  field_simp
  ring

/-- An atom that moves downhill by w−x with probability px = x/(w+l), and otherwise uphill by x, has the expected uphill displacement lx/(w+l). -/
theorem expected_uphill_displacement_of_one_atom (x w l px : ℝ) (hx : 0 < x) (hw : 0 < w) (hl : 0 < l) (epx : px = x / (w + l)) :
    x * (1 - px) - (w - x) * px = l * x / (w + l) := by
  subst epx
  field_simp
  ring

/-- The mean uphill current J0 = Fwl/(2(w+l)) lies below the strong-barrier value Fw/2 by the fraction w/(w+l). -/
theorem mean_current_relative_to_strong_barrier_value (w l F J0 : ℝ) (hw : 0 < w) (hl : 0 < l) (hF : 0 < F)
    (eJ0 : J0 = F * w * l / (2 * (w + l))) :
    J0 = F * w / 2 * (1 - w / (w + l)) := by
  subst eJ0
  field_simp
  ring

/-- The mean uphill current J0 = Fwl/(2(w+l)) lies below the weak-barrier value Fl/2 by the fraction l/(w+l). -/
theorem mean_current_relative_to_weak_barrier_value (w l F J0 : ℝ) (hw : 0 < w) (hl : 0 < l) (hF : 0 < F)
    (eJ0 : J0 = F * w * l / (2 * (w + l))) :
    J0 = F * l / 2 * (1 - l / (w + l)) := by
  subst eJ0
  field_simp
  ring

/-- With the terrace width written as hh/m, the mean uphill current Fwl/(2(w+l)) becomes F·hh·l/(2(hh+l·m)). -/
theorem mean_current_in_terms_of_slope (l F m hh : ℝ) (hl : 0 < l) (hF : 0 < F) (hm : 0 < m) (hhh : 0 < hh) :
    F * (hh / m) * l / (2 * (hh / m + l)) = F * hh * l / (2 * (hh + l * m)) := by
  field_simp

end UphillAdatomCurrentFromAStep
